import Mathlib

/-!
# Silicate growth from a finite Mn reservoir: diffusive flux and reduced growth time

Mn leaves a Cu-Mn film on SiO₂ and is bound in a planar silicate layer of thickness X between film and oxide, at constant temperature. The film has a uniform current Mn concentration cf. Mobile Mn crosses the layer by steady Fickian diffusion with constant coefficient Ds. Its concentration is Kq·cf at the film side (x = 0), with Kq a constant partition ratio, and zero at the oxide side (x = X). The profile is therefore Kq·cf·(1 − x/X). Fluxes are positive towards the oxide.

The variable u = X/Xₘ is the consumed share of Mn, where Xₘ is the thickness at complete consumption. Mn conservation and integration of the growth law give the reduced time At/Xₘ² = −ln(1 − u) − u for 0 ≤ u < 1. Here t is time and A is the constant in the early parabolic law X² = 2At.
-/

open Real

namespace SilicateGrowthFromAFiniteMn

/-- For positive x, X, Ds, Kq and cf, the Fickian flux of the linear profile of mobile Mn, −Ds times the derivative of Kq·cf·(1 − x/X) with respect to x, equals Ds·Kq·cf/X. -/
theorem fick_flux_of_linear_mn_profile (x X Ds Kq cf : ℝ) (hx : 0 < x) (hX : 0 < X) (hDs : 0 < Ds) (hKq : 0 < Kq) (hcf : 0 < cf) :
    (-Ds) * deriv (fun x ↦ Kq * cf * (1 - x / X)) x = Ds * Kq * cf / X := by
  have hder : HasDerivAt (fun x ↦ Kq * cf * (1 - x / X)) _ x :=
    (((hasDerivAt_id' _).div_const X).const_sub 1).const_mul (Kq * cf)
  rw [hder.deriv]
  ring

/-- For a consumed share u > 0 with u ≠ 1, the derivative of the reduced time −ln(1 − u) − u with respect to u equals u/(1 − u). -/
theorem deriv_reduced_time_wrt_consumed_share (u : ℝ) (hu : 0 < u) (hne : 1 - u ≠ 0) :
    deriv (fun u ↦ (-log (1 - u)) - u) u = u / (1 - u) := by
  have hder : HasDerivAt (fun u ↦ (-log (1 - u)) - u) _ u :=
    (((hasDerivAt_id' _).const_sub 1).log hne).fun_neg.fun_sub (hasDerivAt_id' _)
  rw [hder.deriv]
  field_simp
  ring

end SilicateGrowthFromAFiniteMn
